import Mathlib

/-!
# Orbach spin relaxation: identities from the three-level rate equations

In Orbach relaxation, a donor electron flips between spin states a and b through one excited level at energy Δ, absorbing and emitting thermal phonons in uncorrelated transitions. The spin populations are pa, pb; mm is the polarisation pa−pb. The upward rates from a, b are ua, ub, and the downward rates to them are da, db. In the first theorem alone, ua, ub instead mean the spin-flip rates a→b and b→a. The nonzero decay rates λ of the three-level rate equations solve λ²−Sg·λ+Pg = 0.

Ga, Gb are the spontaneous decay rates to a, b. At zero Zeeman splitting, both transitions have phonon occupation Nn = x/(1−x), with x = exp(−Δ/kT). Then ua = Ga·Nn and da = Ga·(1+Nn), likewise for b, and Sg, Pg become Sz, Pz. The Orbach rate is R = 2x·Ga·Gb/(Ga+Gb), and rz = R/(1−x).
-/

open Real

namespace OrbachSpinRelaxationIdentitiesFromThe

/-- With flip rates ua (a→b) and ub (b→a) and populations (1 + mm)/2 and (1 − mm)/2, twice the net flow into a, which is the rate of change of the polarisation, equals −(ua + ub)·mm + ub − ua. -/
theorem polarisation_rate_from_flip_rates (ua ub mm : ℝ) (hua : 0 < ua) (hub : 0 < ub) :
    2 * ((-ua) * (1 + mm) / 2 + ub * (1 - mm) / 2) = (-(ua + ub)) * mm + ub - ua := by
  ring

/-- When the excited population is set to its quasi-steady value (ua·pa + ub·pb)/(da + db), the net flow into a takes two-level form, with flip rates ua·db/(da + db) from a to b and ub·da/(da + db) from b to a. -/
theorem eliminating_excited_state_gives_flip_rates (ua ub da db pa pb : ℝ) (hua : 0 < ua) (hub : 0 < ub) (hda : 0 < da) (hdb : 0 < db)
    (hpa : 0 < pa) (hpb : 0 < pb) :
    (-ua) * pa + da * (ua * pa + ub * pb) / (da + db) = (-ua) * db / (da + db) * pa + ub * da / (da + db) * pb := by
  field_simp
  ring

/-- For Sg = ua + ub + da + db and Pg = ua·ub + ua·db + ub·da, the discriminant Sg² − 4·Pg of the quadratic for the decay rates equals (ua + da − ub − db)² + 4·da·db. -/
theorem decay_rate_discriminant_eq_square_add_product (ua ub da db Pg Sg : ℝ) (hua : 0 < ua) (hub : 0 < ub) (hda : 0 < da) (hdb : 0 < db)
    (ePg : Pg = ua * ub + ua * db + ub * da) (eSg : Sg = ua + ub + da + db) :
    Sg ^ 2 - 4 * Pg = (ua + da - ub - db) ^ 2 + 4 * da * db := by
  subst eSg ePg
  ring

/-- At zero Zeeman splitting, the two upward and two downward rates add up to Sz = (Ga + Gb)·(1 + 2·Nn). -/
theorem sum_coefficient_at_zero_splitting (Ga Gb Nn Sz : ℝ) (hGa : 0 < Ga) (hGb : 0 < Gb) (hNn : 0 < Nn)
    (eSz : Sz = (Ga + Gb) * (1 + 2 * Nn)) :
    Ga * Nn + Gb * Nn + Ga * (1 + Nn) + Gb * (1 + Nn) = Sz := by
  subst eSz
  ring

/-- At zero Zeeman splitting, the constant term ua·ub + ua·db + ub·da of the quadratic for the decay rates equals Pz = Ga·Gb·Nn·(2 + 3·Nn). -/
theorem product_coefficient_at_zero_splitting (Ga Gb Nn Pz : ℝ) (hGa : 0 < Ga) (hGb : 0 < Gb) (hNn : 0 < Nn)
    (ePz : Pz = Ga * Gb * Nn * (2 + 3 * Nn)) :
    Ga * Nn * (Gb * Nn) + Ga * Nn * (Gb * (1 + Nn)) + Gb * Nn * (Ga * (1 + Nn)) = Pz := by
  subst ePz
  ring

/-- At zero Zeeman splitting, the quadratic λ² − Sz·λ + Pz evaluated at rz = 2·Nn·Ga·Gb/(Ga + Gb) equals −rz·Nn·(Ga − Gb)²/(2·(Ga + Gb)). -/
theorem decay_quadratic_at_scaled_orbach_rate (Ga Gb Nn Pz Sz rz : ℝ) (hGa : 0 < Ga) (hGb : 0 < Gb) (hNn : 0 < Nn)
    (ePz : Pz = Ga * Gb * Nn * (2 + 3 * Nn)) (eSz : Sz = (Ga + Gb) * (1 + 2 * Nn))
    (erz : rz = 2 * Nn * Ga * Gb / (Ga + Gb)) :
    rz ^ 2 - Sz * rz + Pz = (-rz) * Nn * (Ga - Gb) ^ 2 / (2 * (Ga + Gb)) := by
  subst erz eSz ePz
  field_simp
  ring

/-- At zero Zeeman splitting, with phonon occupation x/(1 − x) and nonzero denominators, the ratio Pz/Sz equals the Orbach rate 2x·Ga·Gb/(Ga + Gb) multiplied by (1 + x/2)/(1 − x²). -/
theorem coefficient_ratio_in_terms_of_orbach_rate (Ga Gb x : ℝ) (hGa : 0 < Ga) (hGb : 0 < Gb) (hx : 0 < x)
    (hne : (Ga + Gb) * (1 + 2 * (x / (1 - x))) ≠ 0) (hne1 : 1 - x ≠ 0) (hne2 : 1 - x ^ 2 ≠ 0) :
    Ga * Gb * (x / (1 - x)) * (2 + 3 * (x / (1 - x))) / ((Ga + Gb) * (1 + 2 * (x / (1 - x)))) = 2 * x * Ga * Gb / (Ga + Gb) * (1 + x / 2) / (1 - x ^ 2) := by
  grind

end OrbachSpinRelaxationIdentitiesFromThe
